import Mathlib

/-!
# Stress of an amorphous film under ion bombardment

An amorphous film, isotropic in its plane and with a free top surface, is bonded to a rigid substrate at constant temperature. Ion bombardment expands it and lets it flow as an incompressible Newtonian liquid. Elastic, free and viscous strains are small and add up to a fixed in-plane strain. Tensile stress is positive.

Ms is the biaxial modulus (Young's modulus divided by one minus Poisson's ratio), a the free in-plane expansion strain per unit fluence, and Hs the shear viscosity times the ion flux, a constant. s0 is the in-plane stress at zero fluence, and sig the in-plane stress at fluence f (ions per area). For a flux that grows with time t as g·t, g is its constant rate of increase, g·t²/2 the fluence since t = 0, and sigt the in-plane stress at time t.
-/

open Real

namespace StressOfAnAmorphousFilmUnder

/-- The stress that approaches −6·a·Hs exponentially with fluence satisfies the in-plane strain balance: the elastic, free and viscous strain changes per unit fluence add to zero. -/
theorem exponential_stress_satisfies_strain_balance (a Hs Ms f s0 sig : ℝ) (ha : 0 < a) (hHs : 0 < Hs) (hMs : 0 < Ms) (hf : 0 < f)
    (esig : sig = (-6) * a * Hs + (s0 + 6 * a * Hs) * exp ((-Ms) * f / (6 * Hs))) :
    deriv (fun f ↦ (-6) * a * Hs + (s0 + 6 * a * Hs) * exp ((-Ms) * f / (6 * Hs))) f / Ms + a + sig / (6 * Hs) = 0 := by
  subst esig
  have hder : HasDerivAt (fun f ↦ (-6) * a * Hs + (s0 + 6 * a * Hs) * exp ((-Ms) * f / (6 * Hs))) _ f :=
    ((((hasDerivAt_id' _).const_mul (-Ms)).div_const (6 * Hs)).exp.const_mul (s0 + 6 * a * Hs)).const_add ((-6) * a * Hs)
  rw [hder.deriv]
  field_simp
  ring

/-- At zero fluence, the exponential stress law gives the initial stress s0. -/
theorem exponential_stress_at_zero_fluence (a Hs Ms s0 : ℝ) (ha : 0 < a) (hHs : 0 < Hs) (hMs : 0 < Ms) :
    (-6) * a * Hs + (s0 + 6 * a * Hs) * exp ((-Ms) * 0 / (6 * Hs)) = s0 := by
  norm_num

/-- For a flux that rises linearly with time from zero, the exponential stress law, taken at the accumulated fluence, satisfies the in-plane balance in time: the elastic, free and viscous strain rates add to zero. -/
theorem stress_satisfies_rate_balance_for_linearly_rising_flux (a Hs Ms g t s0 sigt : ℝ) (ha : 0 < a) (hHs : 0 < Hs) (hMs : 0 < Ms) (hg : 0 < g)
    (ht : 0 < t)
    (esigt : sigt = (-6) * a * Hs + (s0 + 6 * a * Hs) * exp ((-Ms) * (g * t ^ 2 / 2) / (6 * Hs))) :
    deriv (fun t ↦ (-6) * a * Hs + (s0 + 6 * a * Hs) * exp ((-Ms) * (g * t ^ 2 / 2) / (6 * Hs))) t / Ms + a * g * t + sigt * g * t / (6 * Hs) = 0 := by
  subst esigt
  have hder : HasDerivAt (fun t ↦ (-6) * a * Hs + (s0 + 6 * a * Hs) * exp ((-Ms) * (g * t ^ 2 / 2) / (6 * Hs))) _ t :=
    (((((((hasDerivAt_id' _).fun_pow 2).const_mul g).div_const 2).const_mul (-Ms)).div_const (6 * Hs)).exp.const_mul (s0 + 6 * a * Hs)).const_add ((-6) * a * Hs)
  rw [hder.deriv]
  field_simp
  ring

end StressOfAnAmorphousFilmUnder
